import Mathlib

/-!
# Recombination through a trap level with Auger-assisted capture

Electrons and holes in a semiconductor, with densities n and p, recombine through traps that are empty or filled with one electron. n1 and p1 are the carrier densities with the Fermi level at the trap level. Kn and Kp are the capture coefficients for electrons (into empty traps) and holes (into filled traps), fs is the steady-state filled fraction, and den = Kn (n + n1) + Kp (p + p1).

At high injection, p = n and emission is neglected. Trap-assisted Auger capture gives Kn = cn + an n and Kp = cp + ap n. Then g is the recombination rate per trap divided by n; a and b are its value and its derivative with respect to n, both at n = 0.

For recombination without traps, the rate per volume is A0 n + Br n², with background coefficient A0 and radiative coefficient Br.
-/

open Real

namespace RecombinationThroughATrapLevelWith

/-- At the filled fraction fs, the net electron capture rate per trap equals the net hole capture rate per trap. -/
theorem filled_fraction_balances_net_captures (n p n1 p1 Kn Kp den fs : ℝ) (hn : 0 < n) (hp : 0 < p) (hn1 : 0 < n1) (hp1 : 0 < p1)
    (hKn : 0 < Kn) (hKp : 0 < Kp) (eden : den = Kn * (n + n1) + Kp * (p + p1))
    (efs : fs = (Kn * n + Kp * p1) / den) :
    Kn * ((1 - fs) * n - fs * n1) = Kp * (fs * p - (1 - fs) * p1) := by
  subst efs eden
  field_simp
  ring

/-- At the filled fraction fs, the net electron capture rate per trap is Kn Kp (n p − n1 p1) / den. -/
theorem recombination_rate_per_trap (n p n1 p1 Kn Kp den fs : ℝ) (hn : 0 < n) (hp : 0 < p) (hn1 : 0 < n1) (hp1 : 0 < p1)
    (hKn : 0 < Kn) (hKp : 0 < Kp) (eden : den = Kn * (n + n1) + Kp * (p + p1))
    (efs : fs = (Kn * n + Kp * p1) / den) :
    Kn * ((1 - fs) * n - fs * n1) = Kn * Kp * (n * p - n1 * p1) / den := by
  subst efs eden
  field_simp
  ring

/-- With p = n and with n1 and p1 set to zero, the recombination rate per trap becomes n Kn Kp / (Kn + Kp). -/
theorem high_injection_rate_per_trap (n Kn Kp : ℝ) (hn : 0 < n) (hKn : 0 < Kn) (hKp : 0 < Kp)
    (hne : Kn * (n + 0) + Kp * (n + 0) ≠ 0) :
    Kn * Kp * (n * n - 0 * 0) / (Kn * (n + 0) + Kp * (n + 0)) = n * Kn * Kp / (Kn + Kp) := by
  field_simp
  ring

/-- The derivative of Kn Kp / (Kn + Kp) with respect to Kn, at fixed Kp, is Kp² / (Kn + Kp)². -/
theorem deriv_series_capture_wrt_electron_capture (Kn Kp : ℝ) (hKn : 0 < Kn) (hKp : 0 < Kp) :
    deriv (fun Kn ↦ Kn * Kp / (Kn + Kp)) Kn = Kp ^ 2 / (Kn + Kp) ^ 2 := by
  have hder : HasDerivAt (fun Kn ↦ Kn * Kp / (Kn + Kp)) _ Kn :=
    ((hasDerivAt_id' _).mul_const Kp).fun_div ((hasDerivAt_id' _).add_const Kp) (by positivity)
  rw [hder.deriv]
  ring

/-- The derivative of g with respect to n at n = 0 is b = (an cp² + ap cn²) / (cn + cp)². -/
theorem initial_slope_of_trap_term (cn cp an ap b : ℝ) (hcn : 0 < cn) (hcp : 0 < cp) (han : 0 < an) (hap : 0 < ap)
    (hne : cn + cp + (an + ap) * 0 ≠ 0)
    (eb : b = (an * cp ^ 2 + ap * cn ^ 2) / (cn + cp) ^ 2) :
    deriv (fun n ↦ (cn + an * n) * (cp + ap * n) / (cn + cp + (an + ap) * n)) 0 = b := by
  subst eb
  have hder : HasDerivAt (fun n ↦ (cn + an * n) * (cp + ap * n) / (cn + cp + (an + ap) * n)) _ 0 :=
    ((((hasDerivAt_id' _).const_mul an).const_add cn).fun_mul (((hasDerivAt_id' _).const_mul ap).const_add cp)).fun_div (((hasDerivAt_id' _).const_mul (an + ap)).const_add (cn + cp)) (by positivity)
  rw [hder.deriv]
  ring

/-- g equals its tangent a + b n minus the exact remainder (an cp − ap cn)² n² / ((cn + cp)² (cn + cp + (an + ap) n)). -/
theorem trap_term_eq_tangent_minus_remainder (cn cp an ap n a b g : ℝ) (hcn : 0 < cn) (hcp : 0 < cp) (han : 0 < an) (hap : 0 < ap)
    (hn : 0 < n) (ea : a = cn * cp / (cn + cp))
    (eb : b = (an * cp ^ 2 + ap * cn ^ 2) / (cn + cp) ^ 2)
    (eg : g = (cn + an * n) * (cp + ap * n) / (cn + cp + (an + ap) * n)) :
    g = a + b * n - (an * cp - ap * cn) ^ 2 * n ^ 2 / ((cn + cp) ^ 2 * (cn + cp + (an + ap) * n)) := by
  subst eg eb ea
  field_simp
  ring

/-- The ratio b / a is the weighted mean of an / cn and ap / cp, with weights cp and cn respectively. -/
theorem slope_to_intercept_ratio_is_weighted_mean (cn cp an ap a b : ℝ) (hcn : 0 < cn) (hcp : 0 < cp) (han : 0 < an) (hap : 0 < ap)
    (ea : a = cn * cp / (cn + cp)) (eb : b = (an * cp ^ 2 + ap * cn ^ 2) / (cn + cp) ^ 2) :
    b / a = (cp * an / cn + cn * ap / cp) / (cn + cp) := by
  subst eb ea
  field_simp

/-- The derivative of the recombination rate A0 n + Br n² with respect to n is A0 + 2 Br n. -/
theorem deriv_of_background_plus_radiative_rate (n A0 Br : ℝ) (hn : 0 < n) (hA0 : 0 < A0) (hBr : 0 < Br) :
    deriv (fun n ↦ A0 * n + Br * n ^ 2) n = A0 + 2 * Br * n := by
  have hder : HasDerivAt (fun n ↦ A0 * n + Br * n ^ 2) _ n :=
    ((hasDerivAt_id' _).const_mul A0).fun_add (((hasDerivAt_id' _).fun_pow 2).const_mul Br)
  rw [hder.deriv]
  ring

end RecombinationThroughATrapLevelWith
